import Mathlib

/-!
# Periodic motion of a proof mass under one-bit force feedback

A one-bit feedback loop accelerates a proof mass by +a or −a, with one positive and one negative run per period T. The displacement x at time t is assumed to obey ẍ + g·ẋ + w²·x = u·a ± a. Here g is the damping rate, w the angular resonance frequency, and u·a a steady inertial force per unit mass.

For a free mass (g = w = 0), the positive run lasts (1 − u)T/2 and the negative run (1 + u)T/2.

With a spring or drag, u = 0 and the drive is +a for |t| < T/4. On this interval the following solutions are taken as given.

Spring alone (g = 0): x(t) = (a/w²)(1 − cos(wt)/cos(wT/4)).

Drag alone (w = 0): x(t) = (a/g²)(gt − 1 + exp(−gt)/cosh(gT/4)).
-/

open Real

namespace PeriodicMotionOfAProofMass

/-- For a free mass, the net acceleration (1 + u)a lasting (1 − u)T/2 and the net acceleration (u − 1)a lasting (1 + u)T/2 give velocity changes that sum to zero. -/
theorem free_mass_velocity_changes_cancel_over_period (a T u : ℝ) (ha : 0 < a) (hT : 0 < T) (hu : 0 < u) :
    (1 + u) * a * (1 - u) * T / 2 + (u - 1) * a * (1 + u) * T / 2 = 0 := by
  ring

/-- With a spring alone and cos(wT/4) ≠ 0, the displacement is zero at the end of the positive run, t = T/4. -/
theorem spring_displacement_vanishes_at_end_of_positive_run (a T w : ℝ) (ha : 0 < a) (hT : 0 < T) (hw : 0 < w) (hne : cos (w * T / 4) ≠ 0) :
    a / w ^ 2 * (1 - cos (w * (T / 4)) / cos (w * T / 4)) = 0 := by
  field_simp
  ring

/-- With a spring alone and cos(wT/4) ≠ 0, the displacement at the middle of the positive run, t = 0, is −a(sec(wT/4) − 1)/w². -/
theorem spring_displacement_at_middle_of_positive_run (a T w : ℝ) (ha : 0 < a) (hT : 0 < T) (hw : 0 < w) (hne : cos (w * T / 4) ≠ 0) :
    a / w ^ 2 * (1 - cos (w * 0) / cos (w * T / 4)) = (-a) * (1 / cos (w * T / 4) - 1) / w ^ 2 := by
  simp
  ring

/-- With drag alone, the displacement at the end of the positive run, t = T/4, is a(gT/4 − tanh(gT/4))/g². -/
theorem drag_displacement_at_end_of_positive_run (a T g : ℝ) (ha : 0 < a) (hT : 0 < T) (hg : 0 < g) :
    a / g ^ 2 * (g * (T / 4) - 1 + exp ((-g) * (T / 4)) / cosh (g * T / 4)) = a * (g * T / 4 - tanh (g * T / 4)) / g ^ 2 := by
  simp only [Real.sinh_eq, Real.cosh_eq, Real.tanh_eq_sinh_div_cosh]
  field_simp
  ring

/-- With drag alone, the displacement at the start of the positive run, t = −T/4, is −a(gT/4 − tanh(gT/4))/g². -/
theorem drag_displacement_at_start_of_positive_run (a T g : ℝ) (ha : 0 < a) (hT : 0 < T) (hg : 0 < g) :
    a / g ^ 2 * (g * ((-T) / 4) - 1 + exp ((-g) * ((-T) / 4)) / cosh (g * T / 4)) = (-a) * (g * T / 4 - tanh (g * T / 4)) / g ^ 2 := by
  simp only [Real.sinh_eq, Real.cosh_eq, Real.tanh_eq_sinh_div_cosh]
  field_simp
  ring

/-- With drag alone, the velocity dx/dt at the end of the positive run, t = T/4, is (a/g)·tanh(gT/4). -/
theorem drag_velocity_at_end_of_positive_run (a T g : ℝ) (ha : 0 < a) (hT : 0 < T) (hg : 0 < g) :
    deriv (fun t ↦ a / g ^ 2 * (g * t - 1 + exp ((-g) * t) / cosh (g * T / 4))) (T / 4) = a * tanh (g * T / 4) / g := by
  have hder : HasDerivAt (fun t ↦ a / g ^ 2 * (g * t - 1 + exp ((-g) * t) / cosh (g * T / 4))) _ (T / 4) :=
    ((((hasDerivAt_id' _).const_mul g).sub_const 1).fun_add (((hasDerivAt_id' _).const_mul (-g)).exp.div_const (cosh (g * T / 4)))).const_mul (a / g ^ 2)
  rw [hder.deriv]
  simp only [Real.sinh_eq, Real.cosh_eq, Real.tanh_eq_sinh_div_cosh]
  field_simp
  ring

/-- With drag alone, the velocity dx/dt at the start of the positive run, t = −T/4, is −(a/g)·tanh(gT/4). -/
theorem drag_velocity_at_start_of_positive_run (a T g : ℝ) (ha : 0 < a) (hT : 0 < T) (hg : 0 < g) :
    deriv (fun t ↦ a / g ^ 2 * (g * t - 1 + exp ((-g) * t) / cosh (g * T / 4))) ((-T) / 4) = (-a) * tanh (g * T / 4) / g := by
  have hder : HasDerivAt (fun t ↦ a / g ^ 2 * (g * t - 1 + exp ((-g) * t) / cosh (g * T / 4))) _ ((-T) / 4) :=
    ((((hasDerivAt_id' _).const_mul g).sub_const 1).fun_add (((hasDerivAt_id' _).const_mul (-g)).exp.div_const (cosh (g * T / 4)))).const_mul (a / g ^ 2)
  rw [hder.deriv]
  simp only [Real.sinh_eq, Real.cosh_eq, Real.tanh_eq_sinh_div_cosh]
  field_simp
  ring

end PeriodicMotionOfAProofMass
